import Mathlib

/-!
# Wall friction and contact-angle sensitivity in capillary filling of a slit

A Newtonian liquid fills a wide, horizontal slit between two flat parallel walls, a stamp and a substrate. It does not slip on the walls, and inertia is neglected. H is the gap, visc the viscosity, and G the pressure drop per unit length along the liquid. At the distance y from the substrate the velocity is G·y·(H − y)/(2·visc), and its mean over the gap is U = G·H²/(12·visc).

The contact angles, measured through the liquid in radians, are a on the stamp and b on the substrate. They stay constant during the fill, and Csum = cos a + cos b. With equal pressures at both ends and Csum > 0, the time to fill a given length is proportional to 1/Csum when the gap, the viscosity and the surface tension are fixed.
-/

open Real

namespace WallFrictionAndContactAngleSensitivity

/-- For the parabolic velocity profile, the magnitudes of the viscous shear stresses on the two walls add up to 12·visc·U/H. -/
theorem sum_of_wall_shear_stresses_from_mean_velocity (H G visc U : ℝ) (hH : 0 < H) (hG : 0 < G) (hvisc : 0 < visc)
    (eU : U = G * H ^ 2 / (12 * visc)) :
    visc * (deriv (fun y ↦ G * y * (H - y) / (2 * visc)) 0 - deriv (fun y ↦ G * y * (H - y) / (2 * visc)) H) = 12 * visc * U / H := by
  subst eU
  have hder1 : HasDerivAt (fun y ↦ G * y * (H - y) / (2 * visc)) _ 0 :=
    (((hasDerivAt_id' _).const_mul G).fun_mul ((hasDerivAt_id' _).const_sub H)).div_const (2 * visc)
  have hder2 : HasDerivAt (fun y ↦ G * y * (H - y) / (2 * visc)) _ H :=
    (((hasDerivAt_id' _).const_mul G).fun_mul ((hasDerivAt_id' _).const_sub H)).div_const (2 * visc)
  rw [hder1.deriv, hder2.deriv]
  field_simp
  ring

/-- The relative rate of change of the filling-time factor 1/(cos a + cos b) with the stamp angle a, at fixed substrate angle b, is sin a/(cos a + cos b). -/
theorem relative_sensitivity_of_filling_time_factor_to_stamp_angle (a b Csum : ℝ) (ha : 0 < a) (hb : 0 < b) (hne : cos a + cos b ≠ 0) (hne1 : Csum ≠ 0)
    (eCsum : Csum = cos a + cos b) :
    deriv (fun a ↦ 1 / (cos a + cos b)) a * Csum = sin a / Csum := by
  subst eCsum
  have hder : HasDerivAt (fun a ↦ 1 / (cos a + cos b)) _ a :=
    (hasDerivAt_const _ 1).fun_div ((hasDerivAt_id' _).cos.add_const (cos b)) hne
  rw [hder.deriv]
  field_simp
  ring

end WallFrictionAndContactAngleSensitivity
